import Mathlib

/-!
# Thermal runaway in a one-node transistor model: steady-state curve and gain

A transistor channel at uniform absolute temperature T is joined to ambient temperature Ta by a constant thermal resistance R. At fixed voltages it dissipates the power P(T) = P₀·exp[a(1/Ta − 1/T)], where P₀ is the power at T = Ta and a = E/k is the constant activation energy E > 0 of the current divided by Boltzmann's constant k.

In a steady state, P(T) equals the cooling (T − Ta)/R, so that R·P₀ = f(T), with the steady-state function f(T) = (T − Ta)·exp[−a(1/Ta − 1/T)]. The gain at a steady state, R·dP/dT, equals a(T − Ta)/T² and is written gs. A small temperature displacement decays when gs < 1. The quantities T, Ta and a are positive, and derivatives are taken with respect to T at fixed Ta and a.
-/

open Real

namespace ThermalRunawayInAOneNode

/-- The derivative of the steady-state function f with respect to T equals (1 − gs)·exp[−a(1/Ta − 1/T)], where gs = a(T − Ta)/T² is the gain. -/
theorem deriv_steady_state_function_eq_one_sub_gain_mul_exp (T Ta a gs : ℝ) (hT : 0 < T) (hTa : 0 < Ta) (ha : 0 < a)
    (egs : gs = a * (T - Ta) / T ^ 2) :
    deriv (fun T ↦ (T - Ta) * exp ((-a) * (1 / Ta - 1 / T))) T = (1 - gs) * exp ((-a) * (1 / Ta - 1 / T)) := by
  subst egs
  have hder : HasDerivAt (fun T ↦ (T - Ta) * exp ((-a) * (1 / Ta - 1 / T))) _ T :=
    ((hasDerivAt_id' _).sub_const Ta).fun_mul ((((hasDerivAt_const _ 1).fun_div (hasDerivAt_id' _) (by positivity)).const_sub (1 / Ta)).const_mul (-a)).exp
  rw [hder.deriv]
  ring

/-- The derivative of the gain a(T − Ta)/T² with respect to T equals a(2Ta − T)/T³. -/
theorem deriv_gain_wrt_temperature (T Ta a : ℝ) (hT : 0 < T) (hTa : 0 < Ta) (ha : 0 < a) :
    deriv (fun T ↦ a * (T - Ta) / T ^ 2) T = a * (2 * Ta - T) / T ^ 3 := by
  have hder : HasDerivAt (fun T ↦ a * (T - Ta) / T ^ 2) _ T :=
    (((hasDerivAt_id' _).sub_const Ta).const_mul a).fun_div ((hasDerivAt_id' _).fun_pow 2) (by positivity)
  rw [hder.deriv]
  field_simp
  ring

/-- At T = 2Ta, the gain a(T − Ta)/T² equals a/(4Ta). -/
theorem gain_at_twice_ambient_temperature (Ta a : ℝ) (hTa : 0 < Ta) (ha : 0 < a) :
    a * (2 * Ta - Ta) / (2 * Ta) ^ 2 = a / (4 * Ta) := by
  field_simp
  ring

end ThermalRunawayInAOneNode
